import Mathlib

/-!
# The floor condition for silver deposition in a trench

Silver is plated in a long trench of width w and depth h. Transport is by steady diffusion with diffusivity D, and walls and floor consume silver at rate k times the local concentration.

In the width-averaged model, a = h/w is the aspect ratio, p = h√(2k/(Dw)), and z is the distance from the mouth divided by h, so the floor is at z = 1. Then p²/(2a) = kh/D.

In the two-dimensional model, X is the distance from the mid-plane and Y the height above the floor, both divided by w. The number m is the transverse wavenumber of the lowest concentration mode times w. The deposition condition on the walls fixes it by m·tan(m/2) = kw/D.
-/

open Real

namespace TheFloorConditionForSilverDeposition

/-- For positive p and a, minus the z-derivative of the width-averaged concentration profile, normalized to 1 at the mouth, equals p²/(2a) times its value at the floor z = 1. With p²/(2a) = kh/D, this says that the diffusive flux arriving at the floor equals the deposition rate there. -/
theorem averaged_profile_satisfies_floor_condition (p a : ℝ) (hp : 0 < p) (ha : 0 < a) :
    -deriv (fun z ↦ (cosh (p * (1 - z)) + p / (2 * a) * sinh (p * (1 - z))) / (cosh p + p / (2 * a) * sinh p)) 1 = p ^ 2 / (2 * a) * ((cosh (p * (1 - 1)) + p / (2 * a) * sinh (p * (1 - 1))) / (cosh p + p / (2 * a) * sinh p)) := by
  have hder : HasDerivAt (fun z ↦ (cosh (p * (1 - z)) + p / (2 * a) * sinh (p * (1 - z))) / (cosh p + p / (2 * a) * sinh p)) _ 1 :=
    ((((hasDerivAt_id' _).const_sub 1).const_mul p).cosh.fun_add ((((hasDerivAt_id' _).const_sub 1).const_mul p).sinh.const_mul (p / (2 * a)))).div_const (cosh p + p / (2 * a) * sinh p)
  rw [hder.deriv]
  simp
  ring

/-- For positive m and X, the Y-derivative of the mode cos(mX)·(cosh(mY) + tan(m/2)·sinh(mY)) at the floor Y = 0 equals m·tan(m/2) times its value there. With m·tan(m/2) = kw/D, this is the deposition condition on the floor. -/
theorem transverse_mode_satisfies_floor_condition (m X : ℝ) (hm : 0 < m) (hX : 0 < X) :
    deriv (fun Y ↦ cos (m * X) * (cosh (m * Y) + tan (m / 2) * sinh (m * Y))) 0 = m * tan (m / 2) * (cos (m * X) * (cosh (m * 0) + tan (m / 2) * sinh (m * 0))) := by
  have hder : HasDerivAt (fun Y ↦ cos (m * X) * (cosh (m * Y) + tan (m / 2) * sinh (m * Y))) _ 0 :=
    (((hasDerivAt_id' _).const_mul m).cosh.fun_add (((hasDerivAt_id' _).const_mul m).sinh.const_mul (tan (m / 2)))).const_mul (cos (m * X))
  rw [hder.deriv]
  simp
  ring

end TheFloorConditionForSilverDeposition
